import Mathlib

/-!
# Reaction of OH with CO through a Short-Lived HOCO Adduct

OH and CO combine to the adduct HOCO, which either falls apart again or goes on irreversibly to H + CO₂. All steps are elementary, and CO is in constant excess. The rate constants are q1 for capture, km for the return to OH + CO and k2 for conversion to products.

a is q1 times the CO density, and sig = km + k2 is the total loss constant of HOCO. lf and ls are the fast and the slow decay constant of the coupled OH and HOCO densities, and disc is their difference lf − ls.

The effective rate constant q1·k2/(km + k2) rests on a steady state of HOCO. For its temperature dependence, b is 1/(RT); capture, return and conversion have the constant prefactors p1, pr, p2 and the constant activation energies e1, er, e2. wb is the probability at b that an adduct goes on to products.
-/

open Real

namespace ReactionOfOhWithCoThrough

/-- Two expressions for the ratio of HOCO to OH density after the transient are equal: one contains the fast decay constant, the other the slow one. -/
theorem adduct_ratio_fast_form_eq_slow_form (a km k2 sig disc lf ls : ℝ) (ha : 0 < a) (hkm : 0 < km) (hk2 : 0 < k2)
    (hne : lf - a ≠ 0) (hne1 : sig - ls ≠ 0) (esig : sig = km + k2)
    (edisc : disc = √((a + sig) ^ 2 - 4 * a * k2)) (elf : lf = (a + sig + disc) / 2)
    (els : ls = (a + sig - disc) / 2) :
    a / (lf - a) = a / (sig - ls) := by
  subst els elf edisc esig
  ring

/-- The reciprocal of the effective rate constant is the sum of two terms: the reciprocal of the capture constant, and the reciprocal of the capture equilibrium constant q1/km times the conversion constant. -/
theorem inv_effective_rate_constant_eq_sum (km k2 q1 : ℝ) (hkm : 0 < km) (hk2 : 0 < k2) (hq1 : 0 < q1) :
    (km + k2) / (q1 * k2) = 1 / q1 + 1 / (q1 / km * k2) := by
  field_simp
  ring

/-- The apparent activation energy, taken as the negative derivative of the logarithm of the effective rate constant with respect to 1/(RT), is a weighted mean of e1 and e1 − er + e2. The weights are the probabilities that an adduct goes on to products or back to OH + CO. -/
theorem apparent_activation_energy_eq_weighted_mean (b e1 er e2 p1 pr p2 wb : ℝ) (hb : 0 < b) (he1 : 0 < e1) (her : 0 < er) (he2 : 0 < e2)
    (hp1 : 0 < p1) (hpr : 0 < pr) (hp2 : 0 < p2)
    (ewb : wb = p2 * exp ((-e2) * b) / (pr * exp ((-er) * b) + p2 * exp ((-e2) * b))) :
    -deriv (fun b ↦ log (p1 * exp ((-e1) * b) * p2 * exp ((-e2) * b) / (pr * exp ((-er) * b) + p2 * exp ((-e2) * b)))) b = wb * e1 + (1 - wb) * (e1 - er + e2) := by
  subst ewb
  have hder : HasDerivAt (fun b ↦ log (p1 * exp ((-e1) * b) * p2 * exp ((-e2) * b) / (pr * exp ((-er) * b) + p2 * exp ((-e2) * b)))) _ b :=
    ((((((hasDerivAt_id' _).const_mul (-e1)).exp.const_mul p1).mul_const p2).fun_mul ((hasDerivAt_id' _).const_mul (-e2)).exp).fun_div ((((hasDerivAt_id' _).const_mul (-er)).exp.const_mul pr).fun_add (((hasDerivAt_id' _).const_mul (-e2)).exp.const_mul p2)) (by positivity)).log (by positivity)
  rw [hder.deriv]
  field_simp
  ring

end ReactionOfOhWithCoThrough
